import Mathlib

/-!
# Strain relaxation of a silicon layer by gliding threading dislocations

A (001) silicon layer of thickness hsym, linearly elastic with a free surface, lies in biaxial tension on relaxed SiGe. Threading dislocations, of constant areal density rsym, glide a mean distance Lsym, leaving misfit segments of energy Gsym per length and lowering the in-plane strain by bsym·rsym·Lsym/2. Here bsym is the Burgers vector's component in the interface perpendicular to the segment; the Burgers vector makes 60° with the segment. The cubic stiffnesses are ca = C₁₁ and cb = C₁₂; Msym is the biaxial modulus, nsym the Poisson ratio in an isotropic approximation. The symbol esym is the current in-plane elastic strain in the energy density theorem, but the initial strain in the force theorem. Dislocations move with velocity ksym times the excess of the strain over its equilibrium value qsym; Dsym is the initial excess and t the time.
-/

open Real

namespace StrainRelaxationOfASiliconLayer

/-- For equal in-plane strains esym, normal strain −2·cb·esym/ca and no shear, the elastic energy density of a cubic crystal equals the biaxial modulus ca + cb − 2·cb²/ca times esym². -/
theorem elastic_energy_density_eq_biaxial_modulus_mul_strain_sq (esym ca cb : ℝ) (hesym : 0 < esym) (hca : 0 < ca) (hcb : 0 < cb) :
    ca * (2 * esym ^ 2 + ((-2) * cb * esym / ca) ^ 2) / 2 + cb * (esym ^ 2 + 2 * esym * ((-2) * cb * esym / ca)) = (ca + cb - 2 * cb ^ 2 / ca) * esym ^ 2 := by
  field_simp
  ring

/-- Take the energy per interface area as Msym·hsym·e² + Gsym·rsym·Lsym, where e = esym − bsym·rsym·Lsym/2 is the remaining strain. Minus its derivative with respect to the mean travel Lsym, divided by the dislocation density rsym, gives the force per dislocation Msym·hsym·bsym·e − Gsym. -/
theorem force_per_dislocation_from_energy_derivative (bsym rsym hsym Msym Gsym Lsym esym : ℝ) (hbsym : 0 < bsym) (hrsym : 0 < rsym)
    (hhsym : 0 < hsym) (hMsym : 0 < Msym) (hGsym : 0 < Gsym) (hLsym : 0 < Lsym)
    (hesym : 0 < esym) :
    (-deriv (fun Lsym ↦ Msym * hsym * (esym - bsym * rsym * Lsym / 2) ^ 2 + Gsym * rsym * Lsym) Lsym) / rsym = Msym * hsym * bsym * (esym - bsym * rsym * Lsym / 2) - Gsym := by
  have hder : HasDerivAt (fun Lsym ↦ Msym * hsym * (esym - bsym * rsym * Lsym / 2) ^ 2 + Gsym * rsym * Lsym) _ Lsym :=
    ((((((hasDerivAt_id' _).const_mul (bsym * rsym)).div_const 2).const_sub esym).fun_pow 2).const_mul (Msym * hsym)).fun_add ((hasDerivAt_id' _).const_mul (Gsym * rsym))
  rw [hder.deriv]
  field_simp
  ring

/-- The time derivative of the strain qsym + Dsym·exp(−bsym·rsym·ksym·t/2) equals −bsym·rsym·ksym/2 times the excess of this strain over the equilibrium value qsym. -/
theorem exponential_strain_satisfies_relaxation_rate_equation (t bsym rsym ksym Dsym qsym : ℝ) (ht : 0 < t) (hbsym : 0 < bsym) (hrsym : 0 < rsym)
    (hksym : 0 < ksym) (hDsym : 0 < Dsym) (hqsym : 0 < qsym) :
    deriv (fun t ↦ qsym + Dsym * exp ((-bsym) * rsym * ksym * t / 2)) t = (-bsym) * rsym * ksym / 2 * Dsym * exp ((-bsym) * rsym * ksym * t / 2) := by
  have hder : HasDerivAt (fun t ↦ qsym + Dsym * exp ((-bsym) * rsym * ksym * t / 2)) _ t :=
    ((((hasDerivAt_id' _).const_mul ((-bsym) * rsym * ksym)).div_const 2).exp.const_mul Dsym).const_add qsym
  rw [hder.deriv]
  ring

/-- With cos²60° = 1/4 and sin²60° = 3/4 inserted, the orientation factor cos²60° + sin²60°/(1 − nsym) in the line energy of a misfit segment equals (1 − nsym/4)/(1 − nsym). -/
theorem line_energy_factor_of_sixty_degree_dislocation (nsym : ℝ) (hnsym : 0 < nsym) (hne : 1 - nsym ≠ 0) :
    1 / 4 + 3 / 4 / (1 - nsym) = (1 - nsym / 4) / (1 - nsym) := by
  field_simp
  ring

end StrainRelaxationOfASiliconLayer
